import Mathlib

/-!
# Coverage in associative (pairwise) desorption

Adsorbed atoms leave a surface in pairs, as in 2 N(ads) → N₂(gas). The surface is large, the atoms are well mixed over equivalent sites, none arrive, and there is no other loss path. The coverage θ (atoms per site) then obeys dθ/dt = −K(t)θ², where the rate constant K counts atoms lost and does not depend on coverage. The theorems concern the expression θ = a/(1 + aA), where a > 0 is the starting coverage and A > 0 is the exposure, the integral of K from time 0 to time t > 0. The quantity 1/A is called the tail. A second starting coverage is b > 0. At fixed temperature K = k > 0 and A = kt. For a linearly rising rate constant, K = k + gt, with initial value k and slope g = dK/dt > 0.
-/

open Real

namespace CoverageInAssociativePairwiseDesorption

/-- For a fixed rate constant k, the coverage θ = a/(1 + kat) satisfies dθ/dt = −kθ² at every t > 0. -/
theorem coverage_solves_rate_equation_at_constant_rate_constant (a k t : ℝ) (ha : 0 < a) (hk : 0 < k) (ht : 0 < t) :
    deriv (fun t ↦ a / (1 + k * a * t)) t = (-k) * (a / (1 + k * a * t)) ^ 2 := by
  have hder : HasDerivAt (fun t ↦ a / (1 + k * a * t)) _ t :=
    (hasDerivAt_const _ a).fun_div (((hasDerivAt_id' _).const_mul (k * a)).const_add 1) (by positivity)
  rw [hder.deriv]
  field_simp
  ring

/-- For the rate constant k + gt, the coverage θ = a/(1 + aA) with exposure A = kt + gt²/2 satisfies dθ/dt = −(k + gt)θ² at every t > 0. -/
theorem coverage_solves_rate_equation_for_linearly_rising_rate_constant (a k t g : ℝ) (ha : 0 < a) (hk : 0 < k) (ht : 0 < t) (hg : 0 < g) :
    deriv (fun t ↦ a / (1 + a * (k * t + g * t ^ 2 / 2))) t = (-(k + g * t)) * (a / (1 + a * (k * t + g * t ^ 2 / 2))) ^ 2 := by
  have hder : HasDerivAt (fun t ↦ a / (1 + a * (k * t + g * t ^ 2 / 2))) _ t :=
    (hasDerivAt_const _ a).fun_div (((((hasDerivAt_id' _).const_mul k).fun_add ((((hasDerivAt_id' _).fun_pow 2).const_mul g).div_const 2)).const_mul a).const_add 1) (by positivity)
  rw [hder.deriv]
  field_simp
  ring

/-- The tail 1/A exceeds the coverage by 1/(A(1 + aA)). -/
theorem shortfall_of_coverage_from_tail (a A : ℝ) (ha : 0 < a) (hA : 0 < A) :
    1 / A - a / (1 + a * A) = 1 / (A * (1 + a * A)) := by
  field_simp
  ring

/-- At fixed exposure A, the logarithmic sensitivity of the coverage to the starting coverage, a·∂(ln θ)/∂a, equals 1/(1 + aA). -/
theorem log_sensitivity_of_coverage_to_starting_coverage (a A : ℝ) (ha : 0 < a) (hA : 0 < A) :
    a * deriv (fun a ↦ log (a / (1 + a * A))) a = 1 / (1 + a * A) := by
  have hder : HasDerivAt (fun a ↦ log (a / (1 + a * A))) _ a :=
    ((hasDerivAt_id' _).fun_div (((hasDerivAt_id' _).mul_const A).const_add 1) (by positivity)).log (by positivity)
  rw [hder.deriv]
  field_simp
  ring

/-- After the same exposure A, the coverage that started at a minus the coverage that started at b equals (a − b)/((1 + aA)(1 + bA)). -/
theorem coverage_difference_between_two_starts (a b A : ℝ) (ha : 0 < a) (hb : 0 < b) (hA : 0 < A) :
    a / (1 + a * A) - b / (1 + b * A) = (a - b) / ((1 + a * A) * (1 + b * A)) := by
  field_simp
  ring

/-- At fixed exposure A, the derivative of the coverage with respect to the starting coverage a is 1/(1 + aA)². -/
theorem derivative_of_coverage_with_respect_to_starting_coverage (a A : ℝ) (ha : 0 < a) (hA : 0 < A) :
    deriv (fun a ↦ a / (1 + a * A)) a = 1 / (1 + a * A) ^ 2 := by
  have hder : HasDerivAt (fun a ↦ a / (1 + a * A)) _ a :=
    (hasDerivAt_id' _).fun_div (((hasDerivAt_id' _).mul_const A).const_add 1) (by positivity)
  rw [hder.deriv]
  ring

end CoverageInAssociativePairwiseDesorption
